import Mathlib

/-!
# Magnetochiral dichroism of a chiral crystal

Light travels along the optic axis of a chiral crystal, parallel or antiparallel to a magnetic field.

One transition from a level of a ground triplet contributes population × strength × line shape to the magnetochiral absorption. In the field b these are 1/3 + u1·b, s0 + u2·b and the Gaussian exp(−(v − u3·b)²). The strength is the interference term of the transition moments, s0 is its zero-field value, and v is the light frequency minus the zero-field transition frequency, in units of the Gaussian's 1/e half-width. u1, u2 and u3 are the derivatives of population, strength and transition frequency (in the same units) with respect to b.

For the whole absorption, the coefficient relative to its mean over both helicities and field directions is modelled as (1 ± ga/2)(1 ± gb/2). The first sign is the helicity, the second is helicity times field direction. ga and gb are the natural and magnetic circular dissymmetry factors, both taken positive.
-/

open Real

namespace MagnetochiralDichroismOfAChiralCrystal

/-- At zero field, the derivative of the transition's magnetochiral contribution with respect to the field is the sum of a line-shift (A), a state-mixing (B) and a population (C) term. -/
theorem field_derivative_eq_shift_add_mixing_add_population (u1 u2 u3 s0 v : ℝ) :
    deriv (fun b ↦ (1 / 3 + u1 * b) * (s0 + u2 * b) * exp (-(v - u3 * b) ^ 2)) 0 = (-s0) * u3 / 3 * deriv (fun v ↦ exp (-v ^ 2)) v + u2 / 3 * exp (-v ^ 2) + u1 * s0 * exp (-v ^ 2) := by
  have hder1 : HasDerivAt (fun b ↦ (1 / 3 + u1 * b) * (s0 + u2 * b) * exp (-(v - u3 * b) ^ 2)) _ 0 :=
    ((((hasDerivAt_id' _).const_mul u1).const_add (1 / 3)).fun_mul (((hasDerivAt_id' _).const_mul u2).const_add s0)).fun_mul ((((hasDerivAt_id' _).const_mul u3).const_sub v).fun_pow 2).fun_neg.exp
  have hder2 : HasDerivAt (fun v ↦ exp (-v ^ 2)) _ v :=
    ((hasDerivAt_id' _).fun_pow 2).fun_neg.exp
  rw [hder1.deriv, hder2.deriv]
  ring

/-- In the factorised model, the helicity-averaged relative absorption coefficients for parallel and antiparallel field differ by half the product of the natural and magnetic circular dissymmetry factors. This difference is the magnetochiral dissymmetry factor. -/
theorem magnetochiral_dissymmetry_eq_half_natural_mul_magnetic (ga gb : ℝ) (hga : 0 < ga) (hgb : 0 < gb) :
    ((1 + ga / 2) * (1 + gb / 2) + (1 - ga / 2) * (1 - gb / 2)) / 2 - ((1 + ga / 2) * (1 - gb / 2) + (1 - ga / 2) * (1 + gb / 2)) / 2 = ga * gb / 2 := by
  ring

end MagnetochiralDichroismOfAChiralCrystal
